import Mathlib

/-!
# Potential and waiting time of an electrostatic nanorelay below pull-in

A shuttle on a linear spring (constant k) faces a fixed electrode across a gap that is g wide at zero voltage. At fixed voltage V and with a uniform field, its potential in units of kg² is u²/2 − λ/(1 − u), where u is the displacement towards the electrode divided by g, λ = ε₀AV²/(2kg³) and A is the facing area. p is the value of u at an equilibrium, so that λ = p(1 − p)², and q is any value of u.

Slightly below the pull-in voltage V_PI, thermal motion at temperature T closes the relay after a mean waiting time τ. dd is the relative voltage margin 1 − V/V_PI, and p0 = 16√2 kg²/(27√3 k_BT). Classical transition-state theory with a harmonic well gives, to leading order in dd, a barrier of p0·dd^(3/2) in units of k_BT and ln τ = p0·dd^(3/2) − (ln dd)/4 + constant.
-/

open Real

namespace PotentialAndWaitingTimeOfAn

/-- The potential at an equilibrium p minus the potential at a displacement q, at the same voltage and in units of kg², equals (q − p)²(q + 2p − 1)/(2(1 − q)). -/
theorem potential_difference_from_equilibrium (p q : ℝ) (hp : 0 < p) (hne : 1 - p ≠ 0) (hne1 : 1 - q ≠ 0) (hne2 : 2 * (1 - q) ≠ 0) :
    p ^ 2 / 2 - p * (1 - p) ^ 2 / (1 - p) - (q ^ 2 / 2 - p * (1 - p) ^ 2 / (1 - q)) = (q - p) ^ 2 * (q + 2 * p - 1) / (2 * (1 - q)) := by
  field_simp
  ring

/-- The derivative of the leading-order ln τ with respect to the relative voltage margin, multiplied by that margin, equals 3/2 times the barrier in units of k_BT, minus 1/4. -/
theorem log_waiting_time_sensitivity_to_voltage_margin (p0 dd : ℝ) (hp0 : 0 < p0) (hdd : 0 < dd) :
    dd * deriv (fun dd ↦ p0 * (√dd) ^ 3 - log dd / 4) dd = 3 * p0 * (√dd) ^ 3 / 2 - 1 / 4 := by
  have hder : HasDerivAt (fun dd ↦ p0 * (√dd) ^ 3 - log dd / 4) _ dd :=
    ((((hasDerivAt_id' _).sqrt (by positivity)).fun_pow 3).const_mul p0).fun_sub (((hasDerivAt_id' _).log (by positivity)).div_const 4)
  rw [hder.deriv]
  grind

end PotentialAndWaitingTimeOfAn
